import Mathlib

/-!
# Unit dependence of the correlation logarithm's coefficient in the electron gas

The electron gas is uniform, unpolarized, nonrelativistic and at zero temperature, with ħ = 1. Here m is the electron mass, e2 the squared charge e², and kF the Fermi wave number; the density is n = kF³/(3π²). Hartree units have m = e2 = 1, Rydberg units m = 1/2, e2 = 2. Taken as given are the kinetic and exchange energies per electron, tk = 3kF²/(10m) and ex = −3·e2·kF/(4π), and the high-density correlation energy per electron, K ln rs + const, with rs the density parameter and K = (1 − ln 2)·m·e2²/π². The ratio Q = K·tk/ex² is dimensionless. In the random-phase approximation, wave number q and imaginary frequency iω are rescaled through z = q/(2kF) and u = mω/(q·kF), and lamk = kTF²/(4kF²), where kTF² = 4m·e2·kF/π is the squared screening wave number. The natural logarithm is written log.
-/

open Real

namespace UnitDependenceOfTheCorrelationLogarithm

/-- The squared exchange energy per electron divided by the kinetic energy per electron equals 15me⁴/(8π²), whatever the Fermi wave number. -/
theorem exchange_sq_div_kinetic_independent_of_density (m e2 kF ex tk : ℝ) (hm : 0 < m) (he2 : 0 < e2) (hkF : 0 < kF)
    (eex : ex = (-3) * e2 * kF / (4 * π)) (etk : tk = 3 * kF ^ 2 / (10 * m)) :
    ex ^ 2 / tk = 15 * m * e2 ^ 2 / (8 * π ^ 2) := by
  subst etk eex
  field_simp
  ring

/-- With the kinetic energy, the exchange energy and the coefficient K = 2(1 − ln 2)/π² all in Rydberg units, the ratio Q equals 8(1 − ln 2)/15. -/
theorem correlation_ratio_in_rydberg_units (kF : ℝ) (hkF : 0 < kF) (hne : ((-3) * 2 * kF / (4 * π)) ^ 2 ≠ 0) :
    2 * (1 - log 2) / π ^ 2 * (3 * kF ^ 2 / (10 * (1 / 2))) / ((-3) * 2 * kF / (4 * π)) ^ 2 = 8 * (1 - log 2) / 15 := by
  field_simp
  ring

/-- If the Rydberg coefficient 2(1 − ln 2)/π² is wrongly combined with kinetic and exchange energies in Hartree units, the ratio Q comes out as 16(1 − ln 2)/15, twice its value in Rydberg units. -/
theorem correlation_ratio_doubled_by_mixed_units (kF : ℝ) (hkF : 0 < kF) (hne : ((-3) * 1 * kF / (4 * π)) ^ 2 ≠ 0) :
    2 * (1 - log 2) / π ^ 2 * (3 * kF ^ 2 / (10 * 1)) / ((-3) * 1 * kF / (4 * π)) ^ 2 = 16 * (1 - log 2) / 15 := by
  field_simp
  ring

/-- The Coulomb interaction 4πe²/q² at q = 2kF·z, multiplied by the prefactor m·kF/π² of the Lindhard function, equals lamk/z². -/
theorem coulomb_times_lindhard_prefactor_eq_lamk_div_z_sq (z m e2 kF lamk : ℝ) (hz : 0 < z) (hm : 0 < m) (he2 : 0 < e2) (hkF : 0 < kF)
    (elamk : lamk = 4 * m * e2 * kF / π / (4 * kF ^ 2)) :
    4 * π * e2 / (2 * kF * z) ^ 2 * (m * kF / π ^ 2) = lamk / z ^ 2 := by
  subst elamk
  field_simp
  ring

/-- In the ring-diagram integral written in z and u, the product of the inverse density 3π²/kF³, the wave-number factor 4πq²·2kF/(2π)³ and the frequency factor (q·kF/m)/(2π), with q = 2kF·z, equals 12me⁴z³/(π³·lamk²). -/
theorem ring_integral_weight_in_scaled_variables (z m e2 kF lamk : ℝ) (hz : 0 < z) (hm : 0 < m) (he2 : 0 < e2) (hkF : 0 < kF)
    (elamk : lamk = 4 * m * e2 * kF / π / (4 * kF ^ 2)) :
    3 * π ^ 2 / kF ^ 3 * (4 * π * (2 * kF * z) ^ 2 * 2 * kF / (2 * π) ^ 3) * (2 * kF * z * kF / m) / (2 * π) = 12 * m * e2 ^ 2 * z ^ 3 / (π ^ 3 * lamk ^ 2) := by
  subst elamk
  field_simp
  ring

/-- With the coefficient K = (1 − ln 2)me⁴/π², the ratio Q equals 8(1 − ln 2)/15 for all positive values of the mass, the squared charge and the Fermi wave number. -/
theorem correlation_ratio_independent_of_units (m e2 kF ex tk : ℝ) (hm : 0 < m) (he2 : 0 < e2) (hkF : 0 < kF) (hne : ex ^ 2 ≠ 0)
    (eex : ex = (-3) * e2 * kF / (4 * π)) (etk : tk = 3 * kF ^ 2 / (10 * m)) :
    (1 - log 2) / π ^ 2 * m * e2 ^ 2 * tk / ex ^ 2 = 8 * (1 - log 2) / 15 := by
  subst etk eex
  field_simp
  ring

end UnitDependenceOfTheCorrelationLogarithm
